import Mathlib

/-!
# Capacitance–voltage line of a metal–semiconductor barrier with an insulating layer

A metal contacts a uniformly doped n-type semiconductor through a thin insulating layer. The structure is planar, the depletion approximation holds, and the charge of the interface states and in the layer is constant. Charges and capacitances are per unit area.

qs is the elementary charge, es the permittivity of the semiconductor, ns its donor density, w the depletion width and cl the capacitance of the insulating layer. The depletion charge is qs·ns·w. The total potential drop, counted from flat band, is uA = qs·ns·w²/(2·es) + qs·ns·w/cl. The small-signal capacitance cA is the derivative of the depletion charge with respect to w, divided by the derivative of the total drop with respect to w. v0 is the total drop at zero bias; under a reverse bias V_R the total drop is v0 + V_R.
-/

open Real

namespace CapacitanceVoltageLineOfAMetal

/-- The reciprocal of the small-signal capacitance is the sum of the reciprocal layer capacitance and the depletion width divided by the semiconductor permittivity. -/
theorem inv_capacitance_eq_layer_add_depletion (qs es ns cl w cA : ℝ) (hqs : 0 < qs) (hes : 0 < es) (hns : 0 < ns) (hcl : 0 < cl)
    (hw : 0 < w) (hne : deriv (fun w ↦ qs * ns * w ^ 2 / (2 * es) + qs * ns * w / cl) w ≠ 0)
    (hne1 : cA ≠ 0)
    (ecA : cA = deriv (fun w ↦ qs * ns * w) w / deriv (fun w ↦ qs * ns * w ^ 2 / (2 * es) + qs * ns * w / cl) w) :
    1 / cA = 1 / cl + w / es := by
  subst ecA
  have hder1 : HasDerivAt (fun w ↦ qs * ns * w) _ w :=
    (hasDerivAt_id' _).const_mul (qs * ns)
  have hder2 : HasDerivAt (fun w ↦ qs * ns * w ^ 2 / (2 * es) + qs * ns * w / cl) _ w :=
    ((((hasDerivAt_id' _).fun_pow 2).const_mul (qs * ns)).div_const (2 * es)).fun_add (((hasDerivAt_id' _).const_mul (qs * ns)).div_const cl)
  rw [hder1.deriv, hder2.deriv]
  field_simp
  ring

/-- The reciprocal square of the small-signal capacitance equals 1/cl² plus the total potential drop times 2/(qs·es·ns). -/
theorem inv_sq_capacitance_linear_in_total_drop (qs es ns cl w cA uA : ℝ) (hqs : 0 < qs) (hes : 0 < es) (hns : 0 < ns) (hcl : 0 < cl)
    (hw : 0 < w) (hne : deriv (fun w ↦ qs * ns * w ^ 2 / (2 * es) + qs * ns * w / cl) w ≠ 0)
    (hne1 : cA ^ 2 ≠ 0)
    (ecA : cA = deriv (fun w ↦ qs * ns * w) w / deriv (fun w ↦ qs * ns * w ^ 2 / (2 * es) + qs * ns * w / cl) w)
    (euA : uA = qs * ns * w ^ 2 / (2 * es) + qs * ns * w / cl) :
    1 / cA ^ 2 = 1 / cl ^ 2 + 2 * uA / (qs * es * ns) := by
  subst euA ecA
  have hder1 : HasDerivAt (fun w ↦ qs * ns * w) _ w :=
    (hasDerivAt_id' _).const_mul (qs * ns)
  have hder2 : HasDerivAt (fun w ↦ qs * ns * w ^ 2 / (2 * es) + qs * ns * w / cl) _ w :=
    ((((hasDerivAt_id' _).fun_pow 2).const_mul (qs * ns)).div_const (2 * es)).fun_add (((hasDerivAt_id' _).const_mul (qs * ns)).div_const cl)
  rw [hder1.deriv, hder2.deriv]
  field_simp
  ring

/-- The straight line 1/cl² + 2·(v0 + V_R)/(qs·es·ns) is zero at V_R = −(v0 + qs·es·ns/(2·cl²)). -/
theorem inv_sq_capacitance_line_zero_at_intercept (qs es ns cl v0 : ℝ) (hqs : 0 < qs) (hes : 0 < es) (hns : 0 < ns) (hcl : 0 < cl)
    (hv0 : 0 < v0) :
    1 / cl ^ 2 + 2 * (v0 - (v0 + qs * es * ns / (2 * cl ^ 2))) / (qs * es * ns) = 0 := by
  field_simp
  ring

end CapacitanceVoltageLineOfAMetal
